import Mathlib

/-!
# Electron flux at avalanche breakdown and thermal phonon occupation

In the avalanche layer of a photodiode, electrons drift towards +x and holes towards −x, and both create pairs by impact ionisation. The field is uniform and the state is steady, with no carriers injected at either edge. x is the distance from the edge where the electron flux is zero, in units of the layer width. a2 and b2 are the ionisation coefficients of electrons and holes (pairs created per carrier and unit length), here with the example values (3/2) ln 3 and (1/2) ln 3, at which the layer breaks down. n2 and p2 are the electron and hole particle fluxes as fractions of their constant sum.

Phonon scattering sets the carriers' mean free path. ep is the energy of a phonon mode, t the thermal energy kT, and occ the mode's thermal occupation.
-/

open Real

namespace ElectronFluxAtAvalancheBreakdownAnd

/-- For the given ionisation coefficients, the electron flux n2 changes with position x at the rate a2·n2 + b2·p2, the pair creation by electrons and holes together. -/
theorem deriv_electron_flux_eq_pair_creation_rate (x a2 b2 n2 p2 : ℝ) (hx : 0 < x) (hne : a2 - b2 ≠ 0)
    (hne1 : 3 * log 3 / 2 - log 3 / 2 ≠ 0) (ea2 : a2 = 3 * log 3 / 2) (eb2 : b2 = log 3 / 2)
    (en2 : n2 = b2 * (exp ((a2 - b2) * x) - 1) / (a2 - b2)) (ep2 : p2 = 1 - n2) :
    deriv (fun x ↦ log 3 / 2 * (exp ((3 * log 3 / 2 - log 3 / 2) * x) - 1) / (3 * log 3 / 2 - log 3 / 2)) x = a2 * n2 + b2 * p2 := by
  subst ep2 en2 eb2 ea2
  have hder : HasDerivAt (fun x ↦ log 3 / 2 * (exp ((3 * log 3 / 2 - log 3 / 2) * x) - 1) / (3 * log 3 / 2 - log 3 / 2)) _ x :=
    ((((hasDerivAt_id' _).const_mul (3 * log 3 / 2 - log 3 / 2)).exp.sub_const 1).const_mul (log 3 / 2)).div_const (3 * log 3 / 2 - log 3 / 2)
  rw [hder.deriv]
  field_simp
  ring

/-- The derivative of the thermal phonon occupation with respect to the thermal energy t is occ·(occ + 1)·ep/t². -/
theorem deriv_phonon_occupation_wrt_thermal_energy (ep t occ : ℝ) (hep : 0 < ep) (ht : 0 < t) (hne : exp (ep / t) - 1 ≠ 0)
    (eocc : occ = 1 / (exp (ep / t) - 1)) :
    deriv (fun t ↦ 1 / (exp (ep / t) - 1)) t = occ * (occ + 1) * ep / t ^ 2 := by
  subst eocc
  have hder : HasDerivAt (fun t ↦ 1 / (exp (ep / t) - 1)) _ t :=
    (hasDerivAt_const _ 1).fun_div (((hasDerivAt_const _ ep).fun_div (hasDerivAt_id' _) (by positivity)).exp.sub_const 1) hne
  rw [hder.deriv]
  field_simp
  ring

end ElectronFluxAtAvalancheBreakdownAnd
